import Mathlib

/-!
# Occupation derivative of the Hartree–Fock energy for a hydrogen atom with fractional charge

A hydrogen atom with a fixed nucleus has fractional occupations a (spin up) and b (spin down), with electron number N = a + b ≤ 1. Atomic units are used. Both spin orbitals are assumed to have the spatial part (z³/π)^(1/2)·exp(−zr), with variational exponent z > 0. The Hartree–Fock energy is defined as W = N(z²/2 − z) + cc·a·b·z, where cc = 5/8 and cc·z is the repulsion between the two orbitals. The spin-up orbital energy is e1 = z²/2 − z + cc·b·z.

The optimal exponent, which minimises W, is zs = 1 − cc·a·b/N. At z = zs, Es = −N·zs²/2 is the self-consistent energy, e1s is the spin-up orbital energy, and gvec = cc·b²/N is the mixed derivative ∂²W/∂z∂a. The theorems take these expressions as given. Derivatives with respect to a are at fixed b.
-/

open Real

namespace OccupationDerivativeOfTheHartreeFock

/-- At a fixed exponent z and positive occupations, the derivative of the energy W with respect to the spin-up occupation a equals the spin-up orbital energy e1. -/
theorem frozen_orbital_energy_derivative_eq_orbital_energy (z a b cc e1 : ℝ) (hz : 0 < z) (ha : 0 < a) (hb : 0 < b) (ecc : cc = 5 / 8)
    (ee1 : e1 = z ^ 2 / 2 - z + cc * b * z) :
    deriv (fun a ↦ (a + b) * (z ^ 2 / 2 - z) + 5 / 8 * a * b * z) a = e1 := by
  subst ee1 ecc
  have hder : HasDerivAt (fun a ↦ (a + b) * (z ^ 2 / 2 - z) + 5 / 8 * a * b * z) _ a :=
    (((hasDerivAt_id' _).add_const b).mul_const (z ^ 2 / 2 - z)).fun_add ((((hasDerivAt_id' _).const_mul (5 / 8)).mul_const b).mul_const z)
  rw [hder.deriv]
  ring

/-- For positive occupations, the energy W evaluated at the exponent zs equals Es = −N·zs²/2. -/
theorem energy_at_optimal_exponent (a b cc zs Es : ℝ) (ha : 0 < a) (hb : 0 < b) (ecc : cc = 5 / 8)
    (ezs : zs = 1 - cc * a * b / (a + b)) (eEs : Es = (-(a + b)) * zs ^ 2 / 2) :
    (a + b) * (zs ^ 2 / 2 - zs) + 5 / 8 * a * b * zs = Es := by
  subst eEs ezs ecc
  field_simp
  ring

/-- For positive occupations, the self-consistent energy is Es = −N/2 + cc·a·b − cc²·a²·b²/(2N). -/
theorem self_consistent_energy_in_terms_of_occupations (a b cc zs Es : ℝ) (ha : 0 < a) (hb : 0 < b) (ecc : cc = 5 / 8)
    (ezs : zs = 1 - cc * a * b / (a + b)) (eEs : Es = (-(a + b)) * zs ^ 2 / 2) :
    Es = (-(a + b)) / 2 + cc * a * b - cc ^ 2 * a ^ 2 * b ^ 2 / (2 * (a + b)) := by
  subst eEs ezs ecc
  field_simp
  ring

/-- For positive occupations, the derivative of the self-consistent energy with respect to a is −1/2 + cc·b − (cc²·b²/2)(1 − b²/N²). -/
theorem self_consistent_energy_derivative_in_terms_of_occupations (a b cc : ℝ) (ha : 0 < a) (hb : 0 < b) (ecc : cc = 5 / 8) :
    deriv (fun a ↦ (-(a + b)) * (1 - 5 / 8 * a * b / (a + b)) ^ 2 / 2) a = (-1) / 2 + cc * b - cc ^ 2 * b ^ 2 * (1 - b ^ 2 / (a + b) ^ 2) / 2 := by
  subst ecc
  have hder : HasDerivAt (fun a ↦ (-(a + b)) * (1 - 5 / 8 * a * b / (a + b)) ^ 2 / 2) _ a :=
    (((hasDerivAt_id' _).add_const b).fun_neg.fun_mul ((((((hasDerivAt_id' _).const_mul (5 / 8)).mul_const b).fun_div ((hasDerivAt_id' _).add_const b) (by positivity)).const_sub 1).fun_pow 2)).div_const 2
  rw [hder.deriv]
  grind

/-- For positive occupations, the spin-up orbital energy at the exponent zs is e1s = −1/2 + cc·b − (cc²·b²/2)(2a/N − a²/N²). -/
theorem relaxed_orbital_energy_in_terms_of_occupations (a b cc zs e1s : ℝ) (ha : 0 < a) (hb : 0 < b) (ecc : cc = 5 / 8)
    (ezs : zs = 1 - cc * a * b / (a + b)) (ee1s : e1s = zs ^ 2 / 2 - zs + 5 / 8 * b * zs) :
    e1s = (-1) / 2 + cc * b - cc ^ 2 * b ^ 2 * (2 * a / (a + b) - a ^ 2 / (a + b) ^ 2) / 2 := by
  subst ee1s ezs ecc
  field_simp
  ring

/-- For positive occupations, the derivative of the self-consistent energy with respect to a, including the change of zs with a, equals the spin-up orbital energy e1s. This is the Janak-type relation for this model. -/
theorem self_consistent_energy_derivative_eq_orbital_energy (a b cc zs e1s : ℝ) (ha : 0 < a) (hb : 0 < b) (ecc : cc = 5 / 8)
    (ezs : zs = 1 - cc * a * b / (a + b)) (ee1s : e1s = zs ^ 2 / 2 - zs + 5 / 8 * b * zs) :
    deriv (fun a ↦ (-(a + b)) * (1 - 5 / 8 * a * b / (a + b)) ^ 2 / 2) a = e1s := by
  subst ee1s ezs ecc
  have hder : HasDerivAt (fun a ↦ (-(a + b)) * (1 - 5 / 8 * a * b / (a + b)) ^ 2 / 2) _ a :=
    (((hasDerivAt_id' _).add_const b).fun_neg.fun_mul ((((((hasDerivAt_id' _).const_mul (5 / 8)).mul_const b).fun_div ((hasDerivAt_id' _).add_const b) (by positivity)).const_sub 1).fun_pow 2)).div_const 2
  rw [hder.deriv]
  grind

/-- For positive occupations, the derivative of the optimal exponent zs with respect to a is −gvec/N. -/
theorem optimal_exponent_derivative_in_occupation (a b cc gvec : ℝ) (ha : 0 < a) (hb : 0 < b) (ecc : cc = 5 / 8)
    (egvec : gvec = cc * b ^ 2 / (a + b)) :
    deriv (fun a ↦ 1 - 5 / 8 * a * b / (a + b)) a = (-gvec) / (a + b) := by
  subst egvec ecc
  have hder : HasDerivAt (fun a ↦ 1 - 5 / 8 * a * b / (a + b)) _ a :=
    ((((hasDerivAt_id' _).const_mul (5 / 8)).mul_const b).fun_div ((hasDerivAt_id' _).add_const b) (by positivity)).const_sub 1
  rw [hder.deriv]
  field_simp
  ring

/-- With an empty spin-down orbital (b = 0) and a > 0, the self-consistent energy is −a/2. -/
theorem self_consistent_energy_linear_without_spin_down (a : ℝ) (ha : 0 < a) (hne : a + 0 ≠ 0) :
    (-(a + 0)) * (1 - 5 / 8 * a * 0 / (a + 0)) ^ 2 / 2 = (-a) / 2 := by
  ring

end OccupationDerivativeOfTheHartreeFock
